import Mathlib

/-!
# Sensitivities of the Bruggeman fraction and the conduction threshold in mixed silicon films

A silicon film consists of microcrystalline grains and an amorphous phase. p and q are the relative permittivities of the microcrystalline and the amorphous phase, and y is that of the film, all at the same frequency and here taken as real and positive, with p ≠ q. The Bruggeman mixture rule for spherical grains then gives the microcrystalline volume fraction as (y − q)(p + 2y)/(3y(p − q)).

Two conducting films have static conductivities a1 and a2, with a1 ≠ a2, and microcrystalline volume fractions b1 and b2, all positive. The conductivity is assumed to be proportional to the fraction minus a threshold fraction, with the same factor for both films. The line through the two films then gives the threshold as (a1·b2 − a2·b1)/(a1 − a2).
-/

open Real

namespace SensitivitiesOfTheBruggemanFractionAnd

/-- At fixed film permittivity y and amorphous permittivity q, the derivative of the Bruggeman fraction with respect to the microcrystalline permittivity p is −(y − q)(q + 2y)/(3y(p − q)²). -/
theorem deriv_bruggeman_fraction_wrt_microcrystalline_permittivity (p q y : ℝ) (hp : 0 < p) (hq : 0 < q) (hy : 0 < y) (hne : 3 * y * (p - q) ≠ 0)
    (hne1 : 3 * y * (p - q) ^ 2 ≠ 0) :
    deriv (fun p ↦ (y - q) * (p + 2 * y) / (3 * y * (p - q))) p = (-(y - q)) * (q + 2 * y) / (3 * y * (p - q) ^ 2) := by
  have hder : HasDerivAt (fun p ↦ (y - q) * (p + 2 * y) / (3 * y * (p - q))) _ p :=
    (((hasDerivAt_id' _).add_const (2 * y)).const_mul (y - q)).fun_div (((hasDerivAt_id' _).sub_const q).const_mul (3 * y)) hne
  rw [hder.deriv]
  field_simp
  ring

/-- At fixed film permittivity y and microcrystalline permittivity p, the derivative of the Bruggeman fraction with respect to the amorphous permittivity q is (y − p)(p + 2y)/(3y(p − q)²). -/
theorem deriv_bruggeman_fraction_wrt_amorphous_permittivity (p q y : ℝ) (hp : 0 < p) (hq : 0 < q) (hy : 0 < y) (hne : 3 * y * (p - q) ≠ 0)
    (hne1 : 3 * y * (p - q) ^ 2 ≠ 0) :
    deriv (fun q ↦ (y - q) * (p + 2 * y) / (3 * y * (p - q))) q = (y - p) * (p + 2 * y) / (3 * y * (p - q) ^ 2) := by
  have hder : HasDerivAt (fun q ↦ (y - q) * (p + 2 * y) / (3 * y * (p - q))) _ q :=
    (((hasDerivAt_id' _).const_sub y).mul_const (p + 2 * y)).fun_div (((hasDerivAt_id' _).const_sub p).const_mul (3 * y)) hne
  rw [hder.deriv]
  field_simp
  ring

/-- The derivative of the threshold fraction with respect to the logarithm of the first film's conductivity, written as a1 times the derivative with respect to a1, is a1·a2·(b1 − b2)/(a1 − a2)². -/
theorem log_deriv_threshold_wrt_first_conductivity (a1 a2 b1 b2 : ℝ) (ha1 : 0 < a1) (ha2 : 0 < a2) (hb1 : 0 < b1) (hb2 : 0 < b2)
    (hne : a1 - a2 ≠ 0) (hne1 : (a1 - a2) ^ 2 ≠ 0) :
    a1 * deriv (fun a1 ↦ (a1 * b2 - a2 * b1) / (a1 - a2)) a1 = a1 * a2 * (b1 - b2) / (a1 - a2) ^ 2 := by
  have hder : HasDerivAt (fun a1 ↦ (a1 * b2 - a2 * b1) / (a1 - a2)) _ a1 :=
    (((hasDerivAt_id' _).mul_const b2).sub_const (a2 * b1)).fun_div ((hasDerivAt_id' _).sub_const a2) hne
  rw [hder.deriv]
  ring

/-- The derivative of the threshold fraction with respect to the logarithm of the second film's conductivity, written as a2 times the derivative with respect to a2, is −a1·a2·(b1 − b2)/(a1 − a2)². -/
theorem log_deriv_threshold_wrt_second_conductivity (a1 a2 b1 b2 : ℝ) (ha1 : 0 < a1) (ha2 : 0 < a2) (hb1 : 0 < b1) (hb2 : 0 < b2)
    (hne : a1 - a2 ≠ 0) (hne1 : (a1 - a2) ^ 2 ≠ 0) :
    a2 * deriv (fun a2 ↦ (a1 * b2 - a2 * b1) / (a1 - a2)) a2 = (-a1) * a2 * (b1 - b2) / (a1 - a2) ^ 2 := by
  have hder : HasDerivAt (fun a2 ↦ (a1 * b2 - a2 * b1) / (a1 - a2)) _ a2 :=
    (((hasDerivAt_id' _).mul_const b1).const_sub (a1 * b2)).fun_div ((hasDerivAt_id' _).const_sub a1) hne
  rw [hder.deriv]
  ring

end SensitivitiesOfTheBruggemanFractionAnd
